import Mathlib

/-!
# Evaporation window of a laser-heated tip

A tip is modelled as a long uniform rod that loses no heat through its side or apex. When laser heating ends at t = 0, the temperature rise along it is half of a Gaussian centred on the apex, with standard deviation s for the full Gaussian. Heat conduction with constant diffusivity D then cools the apex to T0 + th/√(1 + 2Dt/s²). Here T0 is the temperature far down the rod, th the initial apex rise and Tp = T0 + th the peak temperature. The evaporation rate is proportional to exp(−b/T) at apex temperature T, where b is the constant barrier divided by the Boltzmann constant. The window tw is the time in which the rate falls to 1/e of its initial value, and 1 + p is the initial apex rise divided by the rise left at tw. Both ee and ep denote the parameter Tp²/(b·th).
-/

open Real

namespace EvaporationWindowOfALaserHeated

/-- At the end of heating, the time derivative of the Arrhenius exponent −b/T at the apex is −D·b·th/(s²·Tp²). -/
theorem initial_slope_of_log_evaporation_rate (s D th T0 b Tp : ℝ) (hs : 0 < s) (hD : 0 < D) (hth : 0 < th) (hT0 : 0 < T0) (hb : 0 < b)
    (hne : T0 + th / √(1 + 2 * D * 0 / s ^ 2) ≠ 0) (hne1 : √(1 + 2 * D * 0 / s ^ 2) ≠ 0)
    (eTp : Tp = T0 + th) :
    deriv (fun t ↦ (-b) / (T0 + th / √(1 + 2 * D * t / s ^ 2))) 0 = (-D) * b * th / (s ^ 2 * Tp ^ 2) := by
  subst eTp
  have hder : HasDerivAt (fun t ↦ (-b) / (T0 + th / √(1 + 2 * D * t / s ^ 2))) _ 0 :=
    (hasDerivAt_const _ (-b)).fun_div (((hasDerivAt_const _ th).fun_div (((((hasDerivAt_id' _).const_mul (2 * D)).div_const (s ^ 2)).const_add 1).sqrt (by positivity)) (by positivity)).const_add T0) (by positivity)
  rw [hder.deriv]
  grind

/-- The window tw = (s²/(2D))·((1 + p)² − 1), with p = ee/(1 − ee·T0/Tp), is divided by its leading-order value s²·ee/D. The ratio is expressed through ee and T0/Tp alone. -/
theorem window_div_leading_order_window (s D th T0 b Tp ee p tw : ℝ) (hs : 0 < s) (hD : 0 < D) (hth : 0 < th) (hT0 : 0 < T0)
    (hb : 0 < b) (hne : 1 - ee * T0 / Tp ≠ 0) (hne1 : 1 - T0 / Tp * ee ≠ 0)
    (hne2 : 2 * (1 - T0 / Tp * ee) ≠ 0) (eTp : Tp = T0 + th) (eee : ee = Tp ^ 2 / (b * th))
    (ep : p = ee / (1 - ee * T0 / Tp)) (etw : tw = s ^ 2 / (2 * D) * ((1 + p) ^ 2 - 1)) :
    tw / (s ^ 2 * ee / D) = 1 / (1 - T0 / Tp * ee) * (1 + ee / (2 * (1 - T0 / Tp * ee))) := by
  subst etw ep eee eTp
  field_simp
  ring

/-- With T0/Tp replaced by 1, the formula for the ratio of the window to its leading-order value becomes (2 − ep)/(2(1 − ep)²). -/
theorem window_ratio_formula_at_equal_temperatures (ep : ℝ) (hep : 0 < ep) (hne : 1 - 1 * ep ≠ 0) (hne1 : 2 * (1 - 1 * ep) ≠ 0)
    (hne2 : 2 * (1 - ep) ^ 2 ≠ 0) :
    1 / (1 - 1 * ep) * (1 + ep / (2 * (1 - 1 * ep))) = (2 - ep) / (2 * (1 - ep) ^ 2) := by
  grind

/-- The squared peak temperature divided by the initial apex rise equals 4·T0 + (th − T0)²/th. -/
theorem peak_temperature_sq_div_rise (th T0 : ℝ) (hth : 0 < th) (hT0 : 0 < T0) :
    (T0 + th) ^ 2 / th = 4 * T0 + (th - T0) ^ 2 / th := by
  field_simp
  ring

end EvaporationWindowOfALaserHeated
